import Mathlib

/-!
# Cubic d levels in the angular overlap model

A metal ion is surrounded by nl identical, equidistant ligands in octahedral, tetrahedral or cubic arrangement. Each ligand shifts a d function with |m| = 0, 1 or 2 about the metal–ligand axis by gs, gp or gd (e_σ, e_π, e_δ, taken positive). The shifts add, and s and p mixing is neglected. The coordinate axes are the fourfold axes (S₄ for the tetrahedron), and q = x⁴ + y⁴ + z⁴ for a ligand's unit direction (x, y, z).

The premises are the mean shifts per ligand,
(3q − 1)/4·gs + (1 − q)·gp + (1 + q)/4·gd for the pair e (x²−y², z²),
(1 − q)/2·gs + 2q/3·gp + (3 − q)/6·gd for the triple t₂ (xy, yz, zx).
The levels Ee of e and Et of t₂, counted from the unshifted d level, are nl times these shifts.
-/

open Real

namespace CubicDLevelsInTheAngular

/-- For the octahedron, with six ligands and q = 1, six times the mean shift of the pair e equals 3e_σ + 3e_δ. -/
theorem octahedron_e_level (gs gp gd : ℝ) (hgs : 0 < gs) (hgp : 0 < gp) (hgd : 0 < gd) :
    6 * ((3 * 1 - 1) / 4 * gs + (1 - 1) * gp + (1 + 1) / 4 * gd) = 3 * gs + 3 * gd := by
  ring

/-- For the octahedron, with six ligands and q = 1, six times the mean shift of the triple t₂ equals 4e_π + 2e_δ. -/
theorem octahedron_t2_level (gs gp gd : ℝ) (hgs : 0 < gs) (hgp : 0 < gp) (hgd : 0 < gd) :
    6 * ((1 - 1) / 2 * gs + 2 * 1 / 3 * gp + (3 - 1) / 6 * gd) = 4 * gp + 2 * gd := by
  ring

/-- For the tetrahedron, with four ligands and q = 1/3, four times the mean shift of the pair e equals (8/3)e_π + (4/3)e_δ. -/
theorem tetrahedron_e_level (gs gp gd : ℝ) (hgs : 0 < gs) (hgp : 0 < gp) (hgd : 0 < gd) :
    4 * ((3 * (1 / 3) - 1) / 4 * gs + (1 - 1 / 3) * gp + (1 + 1 / 3) / 4 * gd) = 8 / 3 * gp + 4 / 3 * gd := by
  ring

/-- For the tetrahedron, with four ligands and q = 1/3, four times the mean shift of the triple t₂ equals (4/3)e_σ + (8/9)e_π + (16/9)e_δ. -/
theorem tetrahedron_t2_level (gs gp gd : ℝ) (hgs : 0 < gs) (hgp : 0 < gp) (hgd : 0 < gd) :
    4 * ((1 - 1 / 3) / 2 * gs + 2 * (1 / 3) / 3 * gp + (3 - 1 / 3) / 6 * gd) = 4 / 3 * gs + 8 / 9 * gp + 16 / 9 * gd := by
  ring

/-- If each level is nl times its mean shift per ligand, the splitting Ee − Et is the product of the geometric factor (5·nl/12)(q − 3/5) and the parameter combination 3e_σ − 4e_π + e_δ. -/
theorem e_t2_splitting_factorises (q nl gs gp gd Ee Et : ℝ) (hq : 0 < q) (hnl : 0 < nl) (hgs : 0 < gs) (hgp : 0 < gp)
    (hgd : 0 < gd) (eEe : Ee = nl * ((3 * q - 1) / 4 * gs + (1 - q) * gp + (1 + q) / 4 * gd))
    (eEt : Et = nl * ((1 - q) / 2 * gs + 2 * q / 3 * gp + (3 - q) / 6 * gd)) :
    Ee - Et = 5 * nl / 12 * (q - 3 / 5) * (3 * gs - 4 * gp + gd) := by
  subst eEt eEe
  ring

end CubicDLevelsInTheAngular
